import Mathlib

/-!
# Fröhlich vertex of a polar monolayer above a metallic gate

A sheet of zero thickness, a model for monolayer h-BN, lies in vacuum at z = 0, a distance d above a grounded, perfectly conducting gate. Gaussian units are used. A charge density in the sheet with in-plane wavenumber q and amplitude s per area has the bare potential amplitude (2πs/q)(e^(−q|z|) − e^(−q(z+2d))), taken as given. K = (2π/q)(1 − e^(−2qd)) is the bare kernel, al the in-plane electronic polarizability per area, and phis the potential amplitude in the sheet with electronic screening, where s is the charge without the electronic polarization charge. X stands for e^(−2qd). ratio is the electron-phonon vertex with the gate divided by the one without it, at fixed phonon frequency and eigenvectors; its form (1 − X)(1 + 2π·al·q)/(1 + 2π·al·q·(1 − X)) is a premise.
-/

open Real

namespace FrHlichVertexOfAPolar

/-- The bare potential amplitude of the charged sheet is zero at the gate, z = −d. -/
theorem bare_potential_vanishes_at_gate (q d s : ℝ) (hq : 0 < q) (hd : 0 < d) (hs : 0 < s) :
    2 * π * s / q * (exp (q * (-d)) - exp ((-q) * ((-d) + 2 * d))) = 0 := by
  ring

/-- The expression for the bare potential above the sheet, evaluated at z = 0, equals the kernel K times the charge amplitude s. -/
theorem bare_potential_at_sheet_from_above (q d s K : ℝ) (hq : 0 < q) (hd : 0 < d) (hs : 0 < s)
    (eK : K = 2 * π / q * (1 - exp ((-2) * q * d))) :
    2 * π * s / q * (exp ((-q) * 0) - exp ((-q) * (0 + 2 * d))) = K * s := by
  subst eK
  simp
  ring

/-- The expression for the bare potential between gate and sheet, evaluated at z = 0, also equals K times s. -/
theorem bare_potential_at_sheet_from_below (q d s K : ℝ) (hq : 0 < q) (hd : 0 < d) (hs : 0 < s)
    (eK : K = 2 * π / q * (1 - exp ((-2) * q * d))) :
    2 * π * s / q * (exp (q * 0) - exp ((-q) * (0 + 2 * d))) = K * s := by
  subst eK
  simp
  ring

/-- The given screened potential phis equals K times the sum of the charge amplitude s and the electronic polarization charge −q²·al·phis that it induces. -/
theorem screened_potential_satisfies_self_consistency (q d al s K phis : ℝ) (hq : 0 < q) (hd : 0 < d) (hal : 0 < al) (hs : 0 < s)
    (hne : 1 + 2 * π * al * q * (1 - exp ((-2) * q * d)) ≠ 0)
    (eK : K = 2 * π / q * (1 - exp ((-2) * q * d)))
    (ephis : phis = 2 * π * s / q * (1 - exp ((-2) * q * d)) / (1 + 2 * π * al * q * (1 - exp ((-2) * q * d)))) :
    phis = K * (s - q ^ 2 * al * phis) := by
  subst ephis eK
  grind

/-- The ratio of the vertex with the gate to the vertex without it equals one minus the relative loss X/(1 + 2π·al·q·(1 − X)). -/
theorem gated_to_ungated_vertex_ratio (q al X ratio : ℝ) (hq : 0 < q) (hal : 0 < al) (hX : 0 < X)
    (hne : 1 + 2 * π * al * q * (1 - X) ≠ 0)
    (eratio : ratio = (1 - X) * (1 + 2 * π * al * q) / (1 + 2 * π * al * q * (1 - X))) :
    ratio = 1 - X / (1 + 2 * π * al * q * (1 - X)) := by
  subst eratio
  grind

end FrHlichVertexOfAPolar
